import Mathlib

/-!
# Algebraic identities in Richardson's solution of the reduced BCS model

In the reduced BCS model, fermion pairs occupy levels εⱼ and attract with strength g > 0. Richardson's pair operator of energy E creates a pair in level j with coefficient 1/(2εⱼ − E). For one level of energy ep1 > 0, aa1 and cc1 are these coefficients at pair energies Ea = −xa and Eb = −3 − xb, with xa, xb > 0, in a fixed energy unit.

The other theorems concern one pair in two levels at ∓d/2, with lam = g/d > 0 and ss = √(1 + lam²). Taken as given are the ground-state energy in units of d, Em = −lam − ss, and the ground-state probability of finding the pair in the upper level, pp = (1 − 1/ss)/2. The weak-coupling truncation of ss is sweak = 1 + lam²/2.
-/

open Real

namespace AlgebraicIdentitiesInRichardsonSSolution

/-- For a level of positive energy and distinct real pair energies Ea < 0 and Eb < −3, the product of the two pair-operator coefficients equals their difference aa1 − cc1 divided by Ea − Eb. -/
theorem pair_coefficient_product_partial_fractions (ep1 xa xb Ea Eb aa1 cc1 : ℝ) (hep1 : 0 < ep1) (hxa : 0 < xa) (hxb : 0 < xb)
    (hne : 2 * ep1 - Ea ≠ 0) (hne1 : 2 * ep1 - Eb ≠ 0) (hne2 : Ea - Eb ≠ 0) (eEa : Ea = -xa)
    (eEb : Eb = (-3) - xb) (eaa1 : aa1 = 1 / (2 * ep1 - Ea))
    (ecc1 : cc1 = 1 / (2 * ep1 - Eb)) :
    aa1 * cc1 = (aa1 - cc1) / (Ea - Eb) := by
  subst ecc1 eaa1 eEb eEa
  field_simp
  ring

/-- In units of d, the correlation energy, which is the mean energy −1 − lam of the pair held in the lower level minus the ground-state energy Em, equals ss − 1. -/
theorem two_level_correlation_energy_eq_ss_sub_one (lam ss Em : ℝ) (hlam : 0 < lam) (ess : ss = √(1 + lam ^ 2)) (eEm : Em = (-lam) - ss) :
    (-1) - lam - Em = ss - 1 := by
  subst eEm ess
  ring

/-- The square of the weak-coupling truncation sweak, divided by the square of the exact ss, equals 1 + lam⁴/(4(1 + lam²)). -/
theorem weak_coupling_truncation_squared_ratio (lam ss sweak : ℝ) (hlam : 0 < lam) (ess : ss = √(1 + lam ^ 2))
    (esweak : sweak = 1 + lam ^ 2 / 2) :
    sweak ^ 2 / ss ^ 2 = 1 + lam ^ 4 / (4 * (1 + lam ^ 2)) := by
  subst esweak ess
  field_simp
  rw [Real.sq_sqrt (by positivity)]
  ring

/-- The expression 1 + 1/ss equals 2 − 2·pp, where pp is the probability of finding the pair in the upper level. -/
theorem one_add_inv_ss_in_terms_of_upper_level_probability (lam ss pp : ℝ) (hlam : 0 < lam) (ess : ss = √(1 + lam ^ 2))
    (epp : pp = (1 - 1 / ss) / 2) :
    1 + 1 / ss = 2 - 2 * pp := by
  subst epp ess
  ring

end AlgebraicIdentitiesInRichardsonSSolution
